import Mathlib

/-!
# Carrier generation through two coupled defect levels in a depleted diode

In the depletion region of a reverse-biased silicon diode, capture of free carriers is neglected. An upper defect level (energy E₁, electron occupation f₁) emits electrons to the conduction band, a lower one (E₂, f₂) emits holes to the valence band, and electrons pass between the levels. Degeneracy factors are absorbed in the level energies.

With Eᵢ the intrinsic level, u1 = (E₁ − Eᵢ)/kT and u2 = (Eᵢ − E₂)/kT, both positive; nn is the intrinsic carrier density. The net transfer rate from upper to lower level is r·[f₁(1 − f₂) − ep·f₂(1 − f₁)], with rate coefficient r and ep = exp(−(E₁ − E₂)/kT). G is the steady-state generation rate per volume. The electron emission rate is a·f₁ and the hole emission rate b·(1 − f₂), both per volume.
-/

open Real

namespace CarrierGenerationThroughTwoCoupledDefect

/-- If both levels have Fermi–Dirac occupations with the Fermi level at Eᵢ, then f₁(1 − f₂) equals exp(−(E₁ − E₂)/kT)·f₂(1 − f₁). -/
theorem transfer_balances_for_fermi_level_at_intrinsic_level (u1 u2 : ℝ) (hu1 : 0 < u1) (hu2 : 0 < u2) :
    1 / (1 + exp u1) * (1 - 1 / (1 + exp (-u2))) = exp (-(u1 + u2)) * (1 / (1 + exp (-u2))) * (1 - 1 / (1 + exp u1)) := by
  simp only [Real.exp_add, Real.exp_sub, Real.exp_neg]
  field_simp
  ring

/-- With f₁ = G/a and 1 − f₂ = G/b, the net upward transfer rate minus G equals −r/(a·b) times the quadratic (1 − ep)·G² + (a·b/r + ep·(a + b))·G − ep·a·b. -/
theorem upward_transfer_minus_generation_eq_quadratic (a b r G ep : ℝ) (ha : 0 < a) (hb : 0 < b) (hr : 0 < r) (hG : 0 < G) (hep : 0 < ep) :
    r * (ep * (1 - G / b) * (1 - G / a) - G / a * (G / b)) - G = (-(r / (a * b))) * ((1 - ep) * G ^ 2 + (a * b / r + ep * (a + b)) * G - ep * a * b) := by
  field_simp
  ring

/-- The product of the electron emission density nn·exp(u1) of the upper level, the hole emission density nn·exp(u2) of the lower level and the Boltzmann factor of their separation is the square of the intrinsic carrier density. -/
theorem emission_densities_mul_boltzmann_factor_eq_intrinsic_sq (u1 u2 nn : ℝ) (hu1 : 0 < u1) (hu2 : 0 < u2) (hnn : 0 < nn) :
    nn * exp u1 * nn * exp u2 * exp (-(u1 + u2)) = nn ^ 2 := by
  simp only [Real.exp_add, Real.exp_sub, Real.exp_neg]
  field_simp

end CarrierGenerationThroughTwoCoupledDefect
